import Mathlib

/-!
# Static vertex and density response of the uniform electron gas with a local kernel

A uniform, spin-unpolarised electron gas (Fermi wave number kF, atomic units) responds to a weak static potential of wave number q. The model takes the change of the self-energy to be a local potential, a kernel times the density change, and builds the polarisability P from free Green's functions.

NF is the free density of states at the Fermi level for both spins, and xs = q/kF. Ls is the dimensionless static Lindhard function, chi0s = −NF·Ls the free response. fs is the kernel and ph = −NF·fs its dimensionless form. Gams is the static vertex Γ, so P = chi0s·Gams. With lams = 4/(π·kF), the Coulomb interaction is v = lams/(NF·xs²). The density response χ obeys 1/χ = 1/P − v, and R = −χ/NF. Ls, ph, NF, xs and lams are assumed positive, and 1 − ph·Ls and P nonzero.
-/

open Real

namespace StaticVertexAndDensityResponseOf

/-- The static vertex Gams = 1/(1 − ph·Ls) satisfies the vertex equation Γ = 1 + fs·P with polarisability P = chi0s·Γ. -/
theorem static_vertex_solves_local_kernel_equation (Ls ph NF Gams chi0s fs : ℝ) (hLs : 0 < Ls) (hph : 0 < ph) (hNF : 0 < NF)
    (hne : 1 - ph * Ls ≠ 0) (eGams : Gams = 1 / (1 - ph * Ls)) (echi0s : chi0s = (-NF) * Ls)
    (efs : fs = (-ph) / NF) :
    Gams = 1 + fs * chi0s * Gams := by
  subst efs echi0s eGams
  field_simp
  ring

/-- With P = chi0s·Gams and Gams = 1/(1 − ph·Ls), the inverse dimensionless response 1/R = −NF·(1/P − v) equals 1/Ls + lams/xs² − ph. -/
theorem inverse_static_response_eq_lindhard_plus_coulomb_minus_kernel (xs Ls ph lams NF Gams chi0s : ℝ) (hxs : 0 < xs) (hLs : 0 < Ls) (hph : 0 < ph)
    (hlams : 0 < lams) (hNF : 0 < NF) (hne : 1 - ph * Ls ≠ 0) (hne1 : chi0s * Gams ≠ 0)
    (eGams : Gams = 1 / (1 - ph * Ls)) (echi0s : chi0s = (-NF) * Ls) :
    (-NF) * (1 / (chi0s * Gams) - lams / (NF * xs ^ 2)) = 1 / Ls + lams / xs ^ 2 - ph := by
  subst echi0s eGams
  field_simp
  ring

end StaticVertexAndDensityResponseOf
